import Mathlib

/-!
# Drive-in of a fixed donor dose with diffusivity D = kC²

Donors of concentration C(x,t) diffuse in an isothermal wafer x ≥ 0 with a reflecting surface. Their dose per area, Qs > 0, is conserved. The diffusivity is u = ks·C², with constant ks > 0. Where C > 0, conservation gives ∂u/∂t = u·∂²u/∂x² + ½(∂u/∂x)². Inserting u = a − b·x², a quarter-ellipse concentration profile reaching depth √(a/b), gives the amplitude equations da/dt = −2ab and db/dt = −4b².

The variable ts > 0 is the profile's age: the anneal time plus a constant starting age. The amplitude asol = (2·Qs/π)·√(ks/ts) is the surface diffusivity a, and bsol = 1/(4·ts) is b, minus the coefficient of x² in u. For comparing spreading rates, which involve ∫C³dx, w and z denote the concentrations, at one depth, of a general profile and of the quarter ellipse with the same dose and root-mean-square depth.
-/

open Real

namespace DriveInOfAFixedDonor

/-- The amplitude b = 1/(4τ) satisfies db/dτ = −4b² at every positive age τ. -/
theorem quadratic_amplitude_solves_rate_equation (ts bsol : ℝ) (hts : 0 < ts) (ebsol : bsol = 1 / (4 * ts)) :
    deriv (fun ts ↦ 1 / (4 * ts)) ts = (-4) * bsol ^ 2 := by
  subst ebsol
  have hder : HasDerivAt (fun ts ↦ 1 / (4 * ts)) _ ts :=
    (hasDerivAt_const _ 1).fun_div ((hasDerivAt_id' _).const_mul 4) (by positivity)
  rw [hder.deriv]
  ring

/-- For positive dose Q, constant k and age τ, the surface diffusivity a = (2Q/π)·√(k/τ) satisfies da/dτ = −2ab, where b = 1/(4τ). -/
theorem surface_diffusivity_solves_rate_equation (Qs ks ts asol bsol : ℝ) (hQs : 0 < Qs) (hks : 0 < ks) (hts : 0 < ts)
    (easol : asol = 2 * Qs / π * √(ks / ts)) (ebsol : bsol = 1 / (4 * ts)) :
    deriv (fun ts ↦ 2 * Qs / π * √(ks / ts)) ts = (-2) * asol * bsol := by
  subst ebsol easol
  have hder : HasDerivAt (fun ts ↦ 2 * Qs / π * √(ks / ts)) _ ts :=
    (((hasDerivAt_const _ ks).fun_div (hasDerivAt_id' _) (by positivity)).sqrt (by positivity)).const_mul (2 * Qs / π)
  rw [hder.deriv]
  grind

/-- For positive concentrations w and z, the difference w³ − z³ equals the term 3z²(w − z) plus the remainder (w − z)²(w + 2z). -/
theorem difference_of_concentration_cubes_decomposition (w z : ℝ) (hw : 0 < w) (hz : 0 < z) :
    w ^ 3 - z ^ 3 = 3 * z ^ 2 * (w - z) + (w - z) ^ 2 * (w + 2 * z) := by
  ring

end DriveInOfAFixedDonor
